import Mathlib

/-!
# Rise of the H atom density during a plasma pulse in one and two cells

A hydrogen plasma produces H atoms at a constant rate G per volume in an initially empty chamber.

In the one-cell model, the density n is uniform and obeys dn/dt = G − n/τ during the pulse. Here y is the time t since ignition, sg is the lifetime τ, and 1 − exp(−y/sg) is n divided by its steady value Gτ.

In the two-cell model, two equal cells have densities n₁ and n₂, and atoms are produced only in cell 1. They pass from either cell to the other at rate k and are lost from each at rate 2k, so dn₁/dt = G − 3kn₁ + kn₂ and dn₂/dt = kn₁ − 3kn₂. Here y is the dimensionless time kt, and f1 = kn₁/G and f2 = kn₂/G are the scaled densities, whose closed forms are given as hypotheses. Derivatives are with respect to y.
-/

open Real

namespace RiseOfTheHAtomDensity

/-- For positive time y and lifetime sg, the scaled density 1 − exp(−y/sg) satisfies the one-cell balance: its time derivative equals the production term 1/sg minus the scaled density divided by sg. -/
theorem one_cell_rise_satisfies_balance (y sg : ℝ) (hy : 0 < y) (hsg : 0 < sg) :
    deriv (fun y ↦ 1 - exp ((-y) / sg)) y = 1 / sg - (1 - exp ((-y) / sg)) / sg := by
  have hder : HasDerivAt (fun y ↦ 1 - exp ((-y) / sg)) _ y :=
    ((hasDerivAt_id' _).fun_neg.div_const sg).exp.const_sub 1
  rw [hder.deriv]
  ring

/-- For y > 0, the scaled densities f1 = 3/8 − exp(−2y)/4 − exp(−4y)/8 and f2 = 1/8 − exp(−2y)/4 + exp(−4y)/8 satisfy the balance of cell 1, where the atoms are produced: df1/dy = 1 − 3·f1 + f2. -/
theorem two_cell_rise_satisfies_source_cell_balance (y f1 f2 : ℝ) (hy : 0 < y) (ef1 : f1 = 3 / 8 - exp ((-2) * y) / 4 - exp ((-4) * y) / 8)
    (ef2 : f2 = 1 / 8 - exp ((-2) * y) / 4 + exp ((-4) * y) / 8) :
    deriv (fun y ↦ 3 / 8 - exp ((-2) * y) / 4 - exp ((-4) * y) / 8) y = 1 - 3 * f1 + f2 := by
  subst ef2 ef1
  have hder : HasDerivAt (fun y ↦ 3 / 8 - exp ((-2) * y) / 4 - exp ((-4) * y) / 8) _ y :=
    ((((hasDerivAt_id' _).const_mul (-2)).exp.div_const 4).const_sub (3 / 8)).fun_sub (((hasDerivAt_id' _).const_mul (-4)).exp.div_const 8)
  rw [hder.deriv]
  ring

/-- For y > 0, the same scaled densities f1 and f2 satisfy the balance of cell 2, which receives atoms only from cell 1: df2/dy = f1 − 3·f2. -/
theorem two_cell_rise_satisfies_second_cell_balance (y f1 f2 : ℝ) (hy : 0 < y) (ef1 : f1 = 3 / 8 - exp ((-2) * y) / 4 - exp ((-4) * y) / 8)
    (ef2 : f2 = 1 / 8 - exp ((-2) * y) / 4 + exp ((-4) * y) / 8) :
    deriv (fun y ↦ 1 / 8 - exp ((-2) * y) / 4 + exp ((-4) * y) / 8) y = f1 - 3 * f2 := by
  subst ef2 ef1
  have hder : HasDerivAt (fun y ↦ 1 / 8 - exp ((-2) * y) / 4 + exp ((-4) * y) / 8) _ y :=
    ((((hasDerivAt_id' _).const_mul (-2)).exp.div_const 4).const_sub (1 / 8)).fun_add (((hasDerivAt_id' _).const_mul (-4)).exp.div_const 8)
  rw [hder.deriv]
  ring

end RiseOfTheHAtomDensity
